import Mathlib

/-!
# Partial fractions for the thermal noise spectrum of an RLC node

A capacitance C is charged through a resistance R in series with an inductance L, and the thermal noise of R makes the capacitor voltage fluctuate. The circuit has two real time constants, a and b, with a + b = RC and a·b = LC. The angular frequency is w. The spectrum of the voltage is the constant 2kTR (k the Boltzmann constant, T the temperature) times 1/((1 + a²w²)(1 + b²w²)). The spectrum of the voltage's time derivative has the additional factor w². The theorems concern these frequency-dependent factors, without the constant 2kTR. a, b and w are positive, and a² − b² is nonzero, so the two time constants differ.
-/

open Real

namespace PartialFractionsForTheThermalNoise

/-- The frequency-dependent factor of the voltage spectrum equals the difference of two single-pole terms, weighted by a² and b², divided by a² − b². -/
theorem voltage_spectrum_partial_fractions (a b w : ℝ) (ha : 0 < a) (hb : 0 < b) (hw : 0 < w) (hne : a ^ 2 - b ^ 2 ≠ 0) :
    1 / ((1 + a ^ 2 * w ^ 2) * (1 + b ^ 2 * w ^ 2)) = (a ^ 2 / (1 + a ^ 2 * w ^ 2) - b ^ 2 / (1 + b ^ 2 * w ^ 2)) / (a ^ 2 - b ^ 2) := by
  field_simp
  ring

/-- The frequency-dependent factor of the spectrum of the voltage's time derivative equals the single-pole term with time constant b minus the one with time constant a, divided by a² − b². -/
theorem voltage_slope_spectrum_partial_fractions (a b w : ℝ) (ha : 0 < a) (hb : 0 < b) (hw : 0 < w) (hne : a ^ 2 - b ^ 2 ≠ 0) :
    w ^ 2 / ((1 + a ^ 2 * w ^ 2) * (1 + b ^ 2 * w ^ 2)) = (1 / (1 + b ^ 2 * w ^ 2) - 1 / (1 + a ^ 2 * w ^ 2)) / (a ^ 2 - b ^ 2) := by
  field_simp
  ring

end PartialFractionsForTheThermalNoise
